import Mathlib

/-!
# Soft-mode stiffening and the pressure coefficient of a tilt transition

In a cubic crystal, a soft lattice mode is stiffened by its own mean-square displacement ⟨u²⟩, which adds kap·⟨u²⟩ to its force constant. The mode has reduced mass M. At the transition its branch is ω = v·q, up to the cutoff wave number qd; hb is the reduced Planck constant ℏ and kb the Boltzmann constant.

For a tilt mode, a short-range force constant Rs destabilises and a long-range one, D, stabilises. With cell edge r, Rs varies as r⁻ⁿ and D as r⁻³. As is the thermal stiffening per kelvin in the classical range, and t is the thermal function in kelvin, so that As·t is the stiffening kap·⟨u²⟩ at the transition. The total force constant vanishes there, which gives D = Rs − As·t.
-/

open Real

namespace SoftModeStiffeningAndThePressure

/-- The prefactor of the integral of x·coth(ℏvq/2k_BT) over x = q/qd from 0 to 1, which gives the stiffening at the transition, equals half the product of the classical stiffening per kelvin, 3·kap·kb/(M·v²·qd²), and the cutoff temperature hb·v·qd/kb. -/
theorem stiffening_prefactor_eq_half_classical_rate_mul_cutoff_temperature (qd M v kap hb kb : ℝ) (hqd : 0 < qd) (hM : 0 < M) (hv : 0 < v) (hkap : 0 < kap)
    (hhb : 0 < hb) (hkb : 0 < kb) :
    kap * 3 / qd ^ 3 * hb / (2 * M * v) * qd ^ 2 = 3 * kap * kb / (M * v ^ 2 * qd ^ 2) * (hb * v * qd / kb) / 2 := by
  field_simp

/-- For a tilt mode at its transition, the difference n·Rs − 3D, with D = Rs − As·t, equals (n − 3)·Rs + 3·As·t. -/
theorem tilt_pressure_coefficient_numerator_at_transition (t n Rs As : ℝ) (ht : 0 < t) (hn : 0 < n) (hRs : 0 < Rs) (hAs : 0 < As) :
    n * Rs - 3 * (Rs - As * t) = (n - 3) * Rs + 3 * As * t := by
  ring

end SoftModeStiffeningAndThePressure
